import Mathlib

/-!
# Motz–Wise wall velocity for a dilute gas species diffusing to a reactive wall

A trace species diffuses steadily and isothermally through a resting gas to a flat wall, where arrivals react with probability q and otherwise return. The coordinate x runs from a source plane with density nn toward the wall; w is the velocity component along x, JJ the constant net flux, and sg = √(k_B T/m), with temperature T and molecular mass m. Collisions relax velocities toward the Maxwellian at a velocity-independent rate nu. The distribution is assumed to be a Maxwellian times a linear function of w, up to the wall. DD is the diffusion coefficient sg²/nu, and vv the mean thermal speed.

Balancing the integrated arriving and departing fluxes gives the Motz–Wise wall velocity (net flux over wall density) k_s = [q/(1 − q/2)]·vv/4, which the theorems take as given. The uncorrected value is k₀ = q·vv/4. Extended behind the wall, the linear density profile vanishes at distance DD/k_s.
-/

open Real

namespace MotzWiseWallVelocityForA

/-- With the linear density profile n(x) = nn − JJ·x/(sg²/nu) and the unnormalised Maxwellian φ = exp(−w²/(2·sg²)), the distribution f = φ·(n(x) + w·JJ/sg²) satisfies the kinetic equation w·∂f/∂x = nu·(n·φ − f) for every velocity component w and every x > 0. -/
theorem distorted_maxwellian_solves_kinetic_equation (w sg nu nn JJ x : ℝ) (hsg : 0 < sg) (hnu : 0 < nu) (hnn : 0 < nn) (hJJ : 0 < JJ)
    (hx : 0 < x) :
    w * deriv (fun x ↦ exp ((-w ^ 2) / (2 * sg ^ 2)) * (nn - JJ * x / (sg ^ 2 / nu) + w * JJ / sg ^ 2)) x = nu * ((nn - JJ * x / (sg ^ 2 / nu)) * exp ((-w ^ 2) / (2 * sg ^ 2)) - exp ((-w ^ 2) / (2 * sg ^ 2)) * (nn - JJ * x / (sg ^ 2 / nu) + w * JJ / sg ^ 2)) := by
  have hder : HasDerivAt (fun x ↦ exp ((-w ^ 2) / (2 * sg ^ 2)) * (nn - JJ * x / (sg ^ 2 / nu) + w * JJ / sg ^ 2)) _ x :=
    (((((hasDerivAt_id' _).const_mul JJ).div_const (sg ^ 2 / nu)).const_sub nn).add_const (w * JJ / sg ^ 2)).const_mul (exp ((-w ^ 2) / (2 * sg ^ 2)))
  rw [hder.deriv]
  field_simp
  ring

/-- The surface resistance 1/k_s equals the uncorrected resistance 1/k₀ = 4/(q·vv) minus 2/vv, an amount independent of the sticking probability q. -/
theorem surface_resistance_eq_uncorrected_sub_two_div_mean_speed (vv q : ℝ) (hvv : 0 < vv) (hq : 0 < q) (hne : q / (1 - q / 2) * vv / 4 ≠ 0)
    (hne1 : 1 - q / 2 ≠ 0) :
    1 / (q / (1 - q / 2) * vv / 4) = 4 / (q * vv) - 2 / vv := by
  field_simp
  ring

/-- The Motz–Wise factor k_s/k₀ = 1/(1 − q/2) exceeds 1 by q/(2 − q). -/
theorem relative_gain_in_wall_velocity (q : ℝ) (hq : 0 < q) (hne : 1 - q / 2 ≠ 0) (hne1 : 2 - q ≠ 0) :
    1 / (1 - q / 2) - 1 = q / (2 - q) := by
  field_simp
  ring

/-- The extrapolation length DD/k_s equals (4·DD/vv)·(1/q − 1/2). -/
theorem extrapolation_length_in_terms_of_sticking_probability (vv DD q : ℝ) (hvv : 0 < vv) (hDD : 0 < DD) (hq : 0 < q)
    (hne : q / (1 - q / 2) * vv / 4 ≠ 0) (hne1 : 1 - q / 2 ≠ 0) :
    DD / (q / (1 - q / 2) * vv / 4) = 4 * DD / vv * (1 / q - 1 / 2) := by
  field_simp

end MotzWiseWallVelocityForA
